import Mathlib

/-!
# Lattice gas with nearest-neighbor exclusion: chain filling and the bond term of the grand potential

Particles occupy a bipartite lattice, at most one per site and never two on neighboring sites, with no other interaction. All sites have the same activity z, and log is the natural logarithm.

For a long chain, lam = (1 + √(1 + 4z))/2 is the larger eigenvalue of the transfer matrix, and rch = z·d(log lam)/dz is the filling.

For a lattice with q neighbors per site, fundamental measure theory approximates the excess free energy, in units of kT, by adding φ₀(η) = η + (1 − η) log(1 − η) for each bond and subtracting (q − 1)φ₀(η) for each site, where η is the total mean occupation of that bond or site. The grand potential over kT is then the sum of w/q over bonds. Here x and y are the mean occupations of a bond's two sites, and gx = x log x − (q − 1)(1 − x) log(1 − x).
-/

open Real

namespace LatticeGasWithNearestNeighborExclusion

/-- For activity z > 0, the chain filling rch = z·d(log lam)/dz, with lam = (1 + √(1 + 4z))/2, equals (lam − 1)/(2·lam − 1). -/
theorem chain_filling_from_transfer_matrix_eigenvalue (z lam rch : ℝ) (hz : 0 < z) (hne : 2 * lam - 1 ≠ 0)
    (elam : lam = (1 + √(1 + 4 * z)) / 2)
    (erch : rch = z * deriv (fun z ↦ log ((1 + √(1 + 4 * z)) / 2)) z) :
    rch = (lam - 1) / (2 * lam - 1) := by
  subst erch elam
  have hder : HasDerivAt (fun z ↦ log ((1 + √(1 + 4 * z)) / 2)) _ z :=
    ((((((hasDerivAt_id' _).const_mul 4).const_add 1).sqrt (by positivity)).const_add 1).div_const 2).log (by positivity)
  rw [hder.deriv]
  grind

/-- The bond term w, given as gx plus the same expression in y plus q(1 − x − y) log(1 − x − y) − (x + y) log z, equals the sum of the ideal part x(log x − 1) + y(log y − 1), the excess part q·φ₀(x + y) − (q − 1)[φ₀(x) + φ₀(y)] and the activity part −(x + y) log z. -/
theorem bond_term_splits_into_ideal_excess_and_activity_parts (x y q z gx w : ℝ) (hx : 0 < x) (hy : 0 < y) (hq : 0 < q) (hz : 0 < z)
    (egx : gx = x * log x - (q - 1) * (1 - x) * log (1 - x))
    (ew : w = gx + (y * log y - (q - 1) * (1 - y) * log (1 - y)) + q * (1 - x - y) * log (1 - x - y) - (x + y) * log z) :
    w = x * (log x - 1) + y * (log y - 1) + q * (x + y + (1 - (x + y)) * log (1 - (x + y))) - (q - 1) * (x + (1 - x) * log (1 - x) + (y + (1 - y) * log (1 - y))) - (x + y) * log z := by
  subst ew egx
  ring

end LatticeGasWithNearestNeighborExclusion
